import Mathlib

/-!
# Clausius–Mossotti relation and the volume dependence of the permittivity

A dielectric is modelled as a Bravais lattice of identical point dipoles, with volume v per site and polarisability al, independent of v. Units are SI; e0 is the vacuum permittivity. Each moment equals al times the local field Ef + Lf·P/e0, where Ef is the macroscopic field and P the polarisation (moment per volume). The local-field factor Lf is 1/3 for cubic lattices and depends on the axial ratio for tetragonal lattices polarised along c. The susceptibility is χ = P/(e0·Ef); the static relative permittivity ε = 1 + χ is also written ep. For cubic lattices, y = al/(3·e0·v) = vc/v, where vc = al/(3·e0) is the volume per site at the polarisation catastrophe; stability requires v > vc. The coordinates sx, sy, sz locate a dipole relative to the site considered, with sz along the polarisation.
-/

open Real

namespace ClausiusMossottiRelationAndTheVolume

/-- For the three sites obtained by cyclically permuting positive coordinates (sx, sy, sz), all at the same distance r, the terms 3z²/r⁵ add up to 3r²/r⁵, z being each site's coordinate along the polarisation. Their axial dipole-field terms (3z² − r²)/r⁵ therefore sum to zero. -/
theorem dipole_terms_cancel_over_cyclic_permutations (sx sy sz : ℝ) (hsx : 0 < sx) (hsy : 0 < sy) (hsz : 0 < sz) :
    3 * sz ^ 2 / (√(sx ^ 2 + sy ^ 2 + sz ^ 2)) ^ 5 + 3 * sx ^ 2 / (√(sy ^ 2 + sz ^ 2 + sx ^ 2)) ^ 5 + 3 * sy ^ 2 / (√(sz ^ 2 + sx ^ 2 + sy ^ 2)) ^ 5 = 3 * (sx ^ 2 + sy ^ 2 + sz ^ 2) / (√(sx ^ 2 + sy ^ 2 + sz ^ 2)) ^ 5 := by
  ring

/-- For y ≠ 1, the polarisation P = 3·e0·y·Ef/(1 − y) satisfies the self-consistency equation of the cubic lattice, P = 3·e0·y·(Ef + P/(3·e0)). -/
theorem cubic_polarisation_is_self_consistent (e0 Ef y : ℝ) (he0 : 0 < e0) (hEf : 0 < Ef) (hy : 0 < y) (hne : 1 - y ≠ 0) :
    3 * e0 * y * (Ef + 3 * e0 * y * Ef / (1 - y) / (3 * e0)) = 3 * e0 * y * Ef / (1 - y) := by
  field_simp
  ring

/-- For y ≠ 1, the susceptibility χ = 3y/(1 − y) gives the permittivity 1 + χ = (1 + 2y)/(1 − y). -/
theorem cubic_permittivity_from_susceptibility (y : ℝ) (hy : 0 < y) (hne : 1 - y ≠ 0) :
    1 + 3 * y / (1 - y) = (1 + 2 * y) / (1 - y) := by
  field_simp
  ring

/-- The permittivity ε = (1 + 2y)/(1 − y), with y ≠ 1, satisfies the Clausius–Mossotti relation (ε − 1)/(ε + 2) = y. -/
theorem clausius_mossotti_relation (y : ℝ) (hy : 0 < y) (hne : (1 + 2 * y) / (1 - y) + 2 ≠ 0) (hne1 : 1 - y ≠ 0) :
    ((1 + 2 * y) / (1 - y) - 1) / ((1 + 2 * y) / (1 - y) + 2) = y := by
  field_simp
  ring

/-- For a positive permittivity ep, the Clausius–Mossotti ratio (ep − 1)/(ep + 2) falls short of 1 by 3/(ep + 2). -/
theorem one_minus_clausius_mossotti_ratio (ep : ℝ) (hep : 0 < ep) :
    1 - (ep - 1) / (ep + 2) = 3 / (ep + 2) := by
  field_simp
  ring

/-- At fixed vc and for v ≠ vc, the permittivity ε = (1 + 2vc/v)/(1 − vc/v) has the slope v·dε/dv = −(ε − 1)(ε + 2)/3 with respect to ln v. -/
theorem cubic_permittivity_slope_in_log_volume (v vc : ℝ) (hv : 0 < v) (hvc : 0 < vc) (hne : 1 - vc / v ≠ 0) :
    v * deriv (fun v ↦ (1 + 2 * vc / v) / (1 - vc / v)) v = (-((1 + 2 * vc / v) / (1 - vc / v) - 1)) * ((1 + 2 * vc / v) / (1 - vc / v) + 2) / 3 := by
  have hder : HasDerivAt (fun v ↦ (1 + 2 * vc / v) / (1 - vc / v)) _ v :=
    (((hasDerivAt_const _ (2 * vc)).fun_div (hasDerivAt_id' _) (by positivity)).const_add 1).fun_div (((hasDerivAt_const _ vc).fun_div (hasDerivAt_id' _) (by positivity)).const_sub 1) hne
  rw [hder.deriv]
  grind

/-- The expression (ep − 1)(ep + 2)/3, which is minus the slope of the permittivity with respect to ln v, equals (ep²/3)(1 + 1/ep − 2/ep²). -/
theorem slope_magnitude_with_permittivity_squared_factored_out (ep : ℝ) (hep : 0 < ep) :
    (ep - 1) * (ep + 2) / 3 = ep ^ 2 / 3 * (1 + 1 / ep - 2 / ep ^ 2) := by
  field_simp
  ring

/-- For v ≠ vc, the permittivity ε = (1 + 2vc/v)/(1 − vc/v) satisfies ε − 1 = 3vc/(v − vc). -/
theorem cubic_susceptibility_in_terms_of_catastrophe_volume (v vc : ℝ) (hv : 0 < v) (hvc : 0 < vc) (hne : 1 - vc / v ≠ 0) (hne1 : v - vc ≠ 0) :
    (1 + 2 * vc / v) / (1 - vc / v) - 1 = 3 * vc / (v - vc) := by
  field_simp
  ring

/-- For a positive local-field factor Lf ≠ e0·v/al, the polarisation P = e0·Ef/(e0·v/al − Lf) satisfies the self-consistency equation P = al·(Ef + Lf·P/e0)/v. -/
theorem polarisation_is_self_consistent_for_general_local_field (e0 al Ef Lf v : ℝ) (he0 : 0 < e0) (hal : 0 < al) (hEf : 0 < Ef) (hLf : 0 < Lf)
    (hv : 0 < v) (hne : e0 * v / al - Lf ≠ 0) :
    al * (Ef + Lf * (e0 * Ef / (e0 * v / al - Lf)) / e0) / v = e0 * Ef / (e0 * v / al - Lf) := by
  grind

/-- At fixed al and Lf, the susceptibility χ = 1/(e0·v/al − Lf) obeys v·dχ/dv = −χ(1 + Lf·χ) wherever its denominator is nonzero. -/
theorem susceptibility_slope_in_log_volume_for_general_local_field (e0 al Lf v : ℝ) (he0 : 0 < e0) (hal : 0 < al) (hLf : 0 < Lf) (hv : 0 < v)
    (hne : e0 * v / al - Lf ≠ 0) :
    v * deriv (fun v ↦ 1 / (e0 * v / al - Lf)) v = (-(1 / (e0 * v / al - Lf))) * (1 + Lf * (1 / (e0 * v / al - Lf))) := by
  have hder : HasDerivAt (fun v ↦ 1 / (e0 * v / al - Lf)) _ v :=
    (hasDerivAt_const _ 1).fun_div ((((hasDerivAt_id' _).const_mul e0).div_const al).sub_const Lf) hne
  rw [hder.deriv]
  grind

/-- At fixed al and v, the derivative of the susceptibility χ = 1/(e0·v/al − Lf) with respect to the local-field factor Lf equals χ² wherever the denominator is nonzero. -/
theorem susceptibility_derivative_in_local_field_factor_is_its_square (e0 al Lf v : ℝ) (he0 : 0 < e0) (hal : 0 < al) (hLf : 0 < Lf) (hv : 0 < v)
    (hne : e0 * v / al - Lf ≠ 0) :
    deriv (fun Lf ↦ 1 / (e0 * v / al - Lf)) Lf = (1 / (e0 * v / al - Lf)) ^ 2 := by
  have hder : HasDerivAt (fun Lf ↦ 1 / (e0 * v / al - Lf)) _ Lf :=
    (hasDerivAt_const _ 1).fun_div ((hasDerivAt_id' _).const_sub (e0 * v / al)) hne
  rw [hder.deriv]
  field_simp
  ring

end ClausiusMossottiRelationAndTheVolume
